import Mathlib

/-!
# The staircase limit of the cell density in stacked DRAM

A three-dimensional DRAM has n identical layers. Cells, each with footprint a in its layer, fill a block of length L. Every layer, including the top one, needs one contact step that adds a length p. The steps form a single non-overlapping line as wide as the block. L, a and p are independent of n, and only the area under block and staircase is counted.

The areal density, cells per substrate area, is then D(n) = n/(a(1 + np/L)), with limit D∞ = L/(ap) for many layers. The ratio of staircase length to block length is x = np/L, so xL/p is the layer count. The two-cell model has two cells per layer, each as long as a step (L = 2p), and density D₂(n) = 2n/(a(n + 2)), with limit 2/a. All variables, including n, are positive real numbers.
-/

open Real

namespace TheStaircaseLimitOfTheCell

/-- In the two-cell model, going from n to n + 1 layers raises the density by 4/(a(n + 2)(n + 3)). -/
theorem two_cell_density_gain_per_layer (n a : ℝ) (hn : 0 < n) (ha : 0 < a) :
    2 * (n + 1) / (a * (n + 3)) - 2 * n / (a * (n + 2)) = 4 / (a * (n + 2) * (n + 3)) := by
  field_simp
  ring

/-- In the two-cell model, the density with n layers falls short of 2/a by 4/(a(n + 2)). -/
theorem two_cell_density_gap_to_limit (n a : ℝ) (hn : 0 < n) (ha : 0 < a) :
    2 / a - 2 * n / (a * (n + 2)) = 4 / (a * (n + 2)) := by
  field_simp
  ring

/-- For a block of length L, going from n to n + 1 layers raises the density by L²/(a(L + np)(L + (n + 1)p)). -/
theorem density_gain_per_layer (n L p a : ℝ) (hn : 0 < n) (hL : 0 < L) (hp : 0 < p) (ha : 0 < a) :
    (n + 1) / (a * (1 + (n + 1) * p / L)) - n / (a * (1 + n * p / L)) = L ^ 2 / (a * (L + n * p) * (L + (n + 1) * p)) := by
  field_simp
  ring

/-- For a block of length L, the density with n layers falls short of L/(ap) by L²/(ap(L + np)). -/
theorem density_gap_to_limit (n L p a : ℝ) (hn : 0 < n) (hL : 0 < L) (hp : 0 < p) (ha : 0 < a) :
    L / (a * p) - n / (a * (1 + n * p / L)) = L ^ 2 / (a * p * (L + n * p)) := by
  field_simp
  ring

/-- For L = 2p, the general density equals the two-cell density 2n/(a(n + 2)). -/
theorem density_reduces_to_two_cell_model (n p a : ℝ) (hn : 0 < n) (hp : 0 < p) (ha : 0 < a) :
    n / (a * (1 + n * p / (2 * p))) = 2 * n / (a * (n + 2)) := by
  field_simp
  ring

/-- For L = 2p, the general expression for the density gained by one more layer equals the two-cell expression 4/(a(n + 2)(n + 3)). -/
theorem gain_per_layer_reduces_to_two_cell_model (n p a : ℝ) (hn : 0 < n) (hp : 0 < p) (ha : 0 < a) :
    (2 * p) ^ 2 / (a * (2 * p + n * p) * (2 * p + (n + 1) * p)) = 4 / (a * (n + 2) * (n + 3)) := by
  field_simp
  ring

/-- For L = 2p, the general expression for the gap between the density and its limit equals the two-cell expression 4/(a(n + 2)). -/
theorem gap_to_limit_reduces_to_two_cell_model (n p a : ℝ) (hn : 0 < n) (hp : 0 < p) (ha : 0 < a) :
    (2 * p) ^ 2 / (a * p * (2 * p + n * p)) = 4 / (a * (n + 2)) := by
  field_simp
  ring

/-- The substrate area per cell, 1/D, is the sum of a/n, the footprint divided among the layers, and ap/L, a staircase term independent of n. -/
theorem area_per_cell_is_footprint_share_plus_step_share (n L p a : ℝ) (hn : 0 < n) (hL : 0 < L) (hp : 0 < p) (ha : 0 < a) :
    a * (1 + n * p / L) / n = a / n + a * p / L := by
  field_simp

/-- With xL/p layers, so that the staircase is x times as long as the block, the density is the fraction x/(1 + x) of L/(ap). -/
theorem fraction_of_limit_from_length_ratio (L p a x : ℝ) (hL : 0 < L) (hp : 0 < p) (ha : 0 < a) (hx : 0 < x) :
    x * L / p / (a * (1 + x * L / p * p / L)) / (L / (a * p)) = x / (1 + x) := by
  field_simp

/-- With x = np/L, the fraction x/(1 + x) equals np/(L + np), the share of the substrate area taken by the staircase. -/
theorem fraction_of_limit_equals_staircase_area_fraction (n L p : ℝ) (hn : 0 < n) (hL : 0 < L) (hp : 0 < p) :
    n * p / L / (1 + n * p / L) = n * p / (L + n * p) := by
  field_simp

/-- Starting from a staircase x times as long as the block, doubling the number of layers at fixed step length multiplies the density by 2(1 + x)/(1 + 2x). -/
theorem gain_factor_from_doubling_layers (L p a x : ℝ) (hL : 0 < L) (hp : 0 < p) (ha : 0 < a) (hx : 0 < x) :
    2 * (x * L / p) / (a * (1 + 2 * (x * L / p) * p / L)) / (x * L / p / (a * (1 + x * L / p * p / L))) = 2 * (1 + x) / (1 + 2 * x) := by
  field_simp

/-- Starting from a staircase x times as long as the block, halving the step length at a fixed number of layers multiplies the density by 2(1 + x)/(2 + x). -/
theorem gain_factor_from_halving_step (L p a x : ℝ) (hL : 0 < L) (hp : 0 < p) (ha : 0 < a) (hx : 0 < x) :
    x * L / p / (a * (1 + x * L / p * (p / 2) / L)) / (x * L / p / (a * (1 + x * L / p * p / L))) = 2 * (1 + x) / (2 + x) := by
  field_simp

end TheStaircaseLimitOfTheCell
